import Mathlib

/-!
# Pad and slurry parameters from the initial slope of a Stribeck curve

A wafer slides steadily on a polishing pad with Newtonian slurry (viscosity μ, speed U, pressure P). At mean gap y, the fluid carries pressure ls·μU/y² and adds shear stress μU/y; asperities carry P₀·exp(−y/ss) with boundary friction coefficient fs. Here ss is a decay length, and ls is the length over which fluid pressure builds, times a dimensionless constant. The gap at rest is hs = ss·ln(P₀/P). Npar is the Hersey number μU/P, a length, and fpar the friction coefficient. Ss = fs·ls/hs² − 1/hs is minus the initial slope of fpar against Npar; lsym is ls inferred from it. The factor z rescales the viscosity, turning Ss into Ss/z. The rest gaps at pressures P₁ and P₂ are ha and hb, and lam = ln(P₂/P₁). Alongside these, Ss refers to P₁ and S2sym is its counterpart at P₂.
-/

open Real

namespace PadAndSlurryParametersFromThe

/-- If the load balance ls·Npar/y² = 1 − exp(−(y − hs)/ss) holds and friction is the sum of the asperity part fs·exp(−(y − hs)/ss) and the viscous part Npar/y, then fpar = fs − Npar·(fs·ls/y² − 1/y). -/
theorem friction_coefficient_in_terms_of_hersey_number_and_gap (y hs ss ls fs Npar fpar : ℝ) (hy : 0 < y) (hhs : 0 < hs) (hss : 0 < ss) (hls : 0 < ls)
    (hfs : 0 < fs) (eNpar : Npar = y ^ 2 * (1 - exp ((-(y - hs)) / ss)) / ls)
    (efpar : fpar = fs * exp ((-(y - hs)) / ss) + Npar / y) :
    fpar = fs - Npar * (fs * ls / y ^ 2 - 1 / y) := by
  subst efpar eNpar
  field_simp
  ring

/-- The factor fs·ls/y² − 1/y, which multiplies −Npar in the friction coefficient, has derivative −(2·fs·ls − y)/y³ with respect to the gap y. -/
theorem gap_derivative_of_friction_reduction_factor (y ls fs : ℝ) (hy : 0 < y) (hls : 0 < ls) (hfs : 0 < fs) :
    deriv (fun y ↦ fs * ls / y ^ 2 - 1 / y) y = (-(2 * fs * ls - y)) / y ^ 3 := by
  have hder : HasDerivAt (fun y ↦ fs * ls / y ^ 2 - 1 / y) _ y :=
    ((hasDerivAt_const _ (fs * ls)).fun_div ((hasDerivAt_id' _).fun_pow 2) (by positivity)).fun_sub ((hasDerivAt_const _ 1).fun_div (hasDerivAt_id' _) (by positivity))
  rw [hder.deriv]
  field_simp
  ring

/-- Inserting the length lsym = hs·(1 + Ss·hs)/fs into fs·lsym/hs² − 1/hs, the expression for minus the initial slope, gives back Ss. -/
theorem inversion_formula_reproduces_initial_slope (hs fs Ss lsym : ℝ) (hhs : 0 < hs) (hfs : 0 < fs) (hSs : 0 < Ss)
    (elsym : lsym = hs * (1 + Ss * hs) / fs) :
    fs * lsym / hs ^ 2 - 1 / hs = Ss := by
  subst elsym
  field_simp
  ring

/-- The squared partial derivatives of the decay length (ha − hb)/lam with respect to the two rest gaps add up to 2/lam². -/
theorem sum_of_squared_gap_sensitivities_of_decay_length (ha hb lam : ℝ) (hha : 0 < ha) (hhb : 0 < hb) (hlam : 0 < lam) :
    (deriv (fun ha ↦ (ha - hb) / lam) ha) ^ 2 + (deriv (fun hb ↦ (ha - hb) / lam) hb) ^ 2 = 2 / lam ^ 2 := by
  have hder1 : HasDerivAt (fun ha ↦ (ha - hb) / lam) _ ha :=
    ((hasDerivAt_id' _).sub_const hb).div_const lam
  have hder2 : HasDerivAt (fun hb ↦ (ha - hb) / lam) _ hb :=
    ((hasDerivAt_id' _).const_sub ha).div_const lam
  rw [hder1.deriv, hder2.deriv]
  ring

/-- For distinct rest gaps, the squared partial derivatives of ln(P₀/P₁) = lam·ha/(ha − hb) with respect to ha and hb add up to lam²·(ha² + hb²)/(ha − hb)⁴. -/
theorem sum_of_squared_gap_sensitivities_of_log_pressure_prefactor (ha hb lam : ℝ) (hha : 0 < ha) (hhb : 0 < hb) (hlam : 0 < lam) (hne : ha - hb ≠ 0)
    (hne1 : (ha - hb) ^ 4 ≠ 0) :
    (deriv (fun ha ↦ lam * ha / (ha - hb)) ha) ^ 2 + (deriv (fun hb ↦ lam * ha / (ha - hb)) hb) ^ 2 = lam ^ 2 * (ha ^ 2 + hb ^ 2) / (ha - hb) ^ 4 := by
  have hder1 : HasDerivAt (fun ha ↦ lam * ha / (ha - hb)) _ ha :=
    ((hasDerivAt_id' _).const_mul lam).fun_div ((hasDerivAt_id' _).sub_const hb) hne
  have hder2 : HasDerivAt (fun hb ↦ lam * ha / (ha - hb)) _ hb :=
    (hasDerivAt_const _ (lam * ha)).fun_div ((hasDerivAt_id' _).const_sub ha) hne
  rw [hder1.deriv, hder2.deriv]
  field_simp
  ring

/-- At fixed Ss and fs, hs times the derivative of the logarithm of the inferred length hs·(1 + Ss·hs)/fs with respect to hs equals (1 + 2·Ss·hs)/(1 + Ss·hs). -/
theorem log_sensitivity_of_inferred_length_to_rest_gap (hs fs Ss : ℝ) (hhs : 0 < hs) (hfs : 0 < fs) (hSs : 0 < Ss) :
    hs * deriv (fun hs ↦ log (hs * (1 + Ss * hs) / fs)) hs = (1 + 2 * Ss * hs) / (1 + Ss * hs) := by
  have hder : HasDerivAt (fun hs ↦ log (hs * (1 + Ss * hs) / fs)) _ hs :=
    (((hasDerivAt_id' _).fun_mul (((hasDerivAt_id' _).const_mul Ss).const_add 1)).div_const fs).log (by positivity)
  rw [hder.deriv]
  field_simp
  ring

/-- At fixed hs and fs, the logarithm of the inferred length has derivative hs/(1 + Ss·hs) with respect to Ss. -/
theorem derivative_of_log_inferred_length_in_slope_magnitude (hs fs Ss : ℝ) (hhs : 0 < hs) (hfs : 0 < fs) (hSs : 0 < Ss) :
    deriv (fun Ss ↦ log (hs * (1 + Ss * hs) / fs)) Ss = hs / (1 + Ss * hs) := by
  have hder : HasDerivAt (fun Ss ↦ log (hs * (1 + Ss * hs) / fs)) _ Ss :=
    (((((hasDerivAt_id' _).mul_const hs).const_add 1).const_mul hs).div_const fs).log (by positivity)
  rw [hder.deriv]
  field_simp

/-- At fixed hs and Ss, the logarithm of the inferred length has derivative −1/fs with respect to the boundary friction coefficient fs. -/
theorem derivative_of_log_inferred_length_in_boundary_friction (hs fs Ss : ℝ) (hhs : 0 < hs) (hfs : 0 < fs) (hSs : 0 < Ss) :
    deriv (fun fs ↦ log (hs * (1 + Ss * hs) / fs)) fs = (-1) / fs := by
  have hder : HasDerivAt (fun fs ↦ log (hs * (1 + Ss * hs) / fs)) _ fs :=
    ((hasDerivAt_const _ (hs * (1 + Ss * hs))).fun_div (hasDerivAt_id' _) (by positivity)).log (by positivity)
  rw [hder.deriv]
  field_simp
  ring

/-- When a viscosity factor z replaces Ss by Ss/z, the logarithm of the inferred length has derivative −Ss·hs/(1 + Ss·hs) with respect to z at z = 1. -/
theorem log_sensitivity_of_inferred_length_to_viscosity (hs fs Ss : ℝ) (hhs : 0 < hs) (hfs : 0 < fs) (hSs : 0 < Ss) :
    deriv (fun z ↦ log (hs * (1 + Ss * hs / z) / fs)) 1 = (-Ss) * hs / (1 + Ss * hs) := by
  have hder : HasDerivAt (fun z ↦ log (hs * (1 + Ss * hs / z) / fs)) _ 1 :=
    (((((hasDerivAt_const _ (Ss * hs)).fun_div (hasDerivAt_id' _) (by positivity)).const_add 1).const_mul hs).div_const fs).log (by positivity)
  rw [hder.deriv]
  field_simp
  ring

/-- The prediction ha·(1 + Ss·ha)/hb² − 1/hb for minus the initial slope at P₂ has derivative (ha/hb)² with respect to Ss, at fixed rest gaps. -/
theorem sensitivity_of_predicted_slope_to_measured_slope (Ss ha hb : ℝ) (hSs : 0 < Ss) (hha : 0 < ha) (hhb : 0 < hb) :
    deriv (fun Ss ↦ ha * (1 + Ss * ha) / hb ^ 2 - 1 / hb) Ss = (ha / hb) ^ 2 := by
  have hder : HasDerivAt (fun Ss ↦ ha * (1 + Ss * ha) / hb ^ 2 - 1 / hb) _ Ss :=
    (((((hasDerivAt_id' _).mul_const ha).const_add 1).const_mul ha).div_const (hb ^ 2)).sub_const (1 / hb)
  rw [hder.deriv]
  ring

/-- At fixed Ss and hb, the prediction for minus the initial slope at P₂ has derivative (1 + 2·Ss·ha)/hb² with respect to the rest gap ha at P₁. -/
theorem sensitivity_of_predicted_slope_to_first_gap (Ss ha hb : ℝ) (hSs : 0 < Ss) (hha : 0 < ha) (hhb : 0 < hb) :
    deriv (fun ha ↦ ha * (1 + Ss * ha) / hb ^ 2 - 1 / hb) ha = (1 + 2 * Ss * ha) / hb ^ 2 := by
  have hder : HasDerivAt (fun ha ↦ ha * (1 + Ss * ha) / hb ^ 2 - 1 / hb) _ ha :=
    (((hasDerivAt_id' _).fun_mul (((hasDerivAt_id' _).const_mul Ss).const_add 1)).div_const (hb ^ 2)).sub_const (1 / hb)
  rw [hder.deriv]
  ring

/-- At fixed Ss and ha, the prediction S2sym for minus the initial slope at P₂ has derivative −(1 + 2·S2sym·hb)/hb² with respect to the rest gap hb at P₂. -/
theorem sensitivity_of_predicted_slope_to_second_gap (Ss ha hb S2sym : ℝ) (hSs : 0 < Ss) (hha : 0 < ha) (hhb : 0 < hb)
    (eS2sym : S2sym = ha * (1 + Ss * ha) / hb ^ 2 - 1 / hb) :
    deriv (fun hb ↦ ha * (1 + Ss * ha) / hb ^ 2 - 1 / hb) hb = (-(1 + 2 * S2sym * hb)) / hb ^ 2 := by
  subst eS2sym
  have hder : HasDerivAt (fun hb ↦ ha * (1 + Ss * ha) / hb ^ 2 - 1 / hb) _ hb :=
    ((hasDerivAt_const _ (ha * (1 + Ss * ha))).fun_div ((hasDerivAt_id' _).fun_pow 2) (by positivity)).fun_sub ((hasDerivAt_const _ 1).fun_div (hasDerivAt_id' _) (by positivity))
  rw [hder.deriv]
  field_simp
  ring

end PadAndSlurryParametersFromThe
